import Mathlib

/-!
# Depth of focus and resolved elements across the sharp strip of an imaging ellipsometer

A flat sample under collimated light is imaged along the specular direction by an aberration-free objective, in scalar optics. The detector is perpendicular to the camera axis, so only a strip is sharp. Here L is the vacuum wavelength, m the ambient refractive index, t the camera axis's angle from the surface normal within that medium, a the objective's cone half-angle, and A = m sin a the numerical aperture.

To lowest order in a, a defocus z gives a path difference z·A²/(2m) between axial and marginal waves. The image counts as sharp while this is at most L/4 in magnitude. The depth of field is then mL/A², and the strip's width is mL/(A² sin t). One resolved element measures L/(2A cos t) along the surface, so the strip holds N = 2m/(A tan t) elements. The theorems check two algebraic steps.
-/

open Real

namespace DepthOfFocusAndResolvedElements

/-- At the defocus z = mL/(2A²), half the depth of field, the lowest-order path difference z·A²/(2m) equals L/4. -/
theorem path_difference_at_half_depth_of_field_is_quarter_wave (L m A : ℝ) (hL : 0 < L) (hm : 0 < m) (hA : 0 < A) :
    m * L / (2 * A ^ 2) * A ^ 2 / (2 * m) = L / 4 := by
  field_simp
  ring

/-- With A = m sin a, the element count 2m/(A tan t) equals 2/(tan t · sin a). At fixed cone half-angle a and viewing angle t, it therefore does not depend on the ambient index m. -/
theorem element_count_independent_of_index_at_fixed_cone_angle (t a m : ℝ) (ht : 0 < t) (ha : 0 < a) (hm : 0 < m) (hne : m * sin a * tan t ≠ 0)
    (hne1 : tan t * sin a ≠ 0) :
    2 * m / (m * sin a * tan t) = 2 / (tan t * sin a) := by
  field_simp

end DepthOfFocusAndResolvedElements
